import Mathlib

/-!
# Reorganisation energy and bias coupling from the charging and discharging thresholds of an electron trap

A single electron trap on an oxide film exchanges electrons with a metal tip, under a bias V between the back electrode and the tip. The charging and discharging rates are classical Marcus rates summed over tip levels with a sharp Fermi edge, at an energy-independent tunnelling rate. L is the reorganisation energy λ, tau is the thermal energy k_BT, and a is eα, where e is the elementary charge and α is the fraction of the bias that drops between tip and trap. All three are positive. The biases at which the two rates reach half their maximum are separated by D = 2L/a. The derivative of each rate with respect to V is, up to sign, a Gaussian in V with variance σ_V² = 2·L·tau/a². These expressions for D and σ_V² are premises here.
-/

open Real

namespace ReorganisationEnergyAndBiasCouplingFrom

/-- With the given expressions for the threshold separation D and the variance σ_V², the quantity k_BT·D²/(2σ_V²) equals the reorganisation energy λ. -/
theorem reorganisation_energy_from_separation_and_variance (L tau a : ℝ) (hL : 0 < L) (htau : 0 < tau) (ha : 0 < a) :
    tau * (2 * L / a) ^ 2 / (2 * (2 * L * tau / a ^ 2)) = L := by
  field_simp

/-- With the same expressions for D and σ_V², the quantity k_BT·D/σ_V² equals eα. -/
theorem bias_coupling_from_separation_and_variance (L tau a : ℝ) (hL : 0 < L) (htau : 0 < tau) (ha : 0 < a) :
    tau * (2 * L / a) / (2 * L * tau / a ^ 2) = a := by
  field_simp

end ReorganisationEnergyAndBiasCouplingFrom
